import Mathlib

/-!
# Algebraic steps in the Falk–Bruch bound and its application to the cubic Heisenberg antiferromagnet

For an operator A and β = 1/(k_BT), let b = χ_T/β (χ_T: isothermal susceptibility) and c = β⟨[A†,[H,A]]⟩. The Falk–Bruch bound on A's symmetrised fluctuation is G = b·φ(c/(4b)), with φ(u) = √u·coth√u ≈ 1 + u/3 − u²/45 for small u. In the first theorem, aa is b and rr is c.

The others concern the simple cubic Heisenberg antiferromagnet with coupling J and spin length S (Sv); A is the normalised Fourier mode of Sᶻ at wave vector q. There aa is η = −⟨Sᵢ·Sⱼ⟩ for neighbours; p, x, lam are the components of k = q − (π,π,π); gg is γ = (cos p + cos x + cos lam)/3; th is θ = √(S(6S+1)); ta is τ = k_BT/(Jθ). Bp and Cp are the upper bounds B on b and C on c, whose formulas are premises.
-/

open Real

namespace AlgebraicStepsInTheFalkBruch

/-- For positive b and c, b times the truncated series 1 + u/3 − u²/45 at u = c/(4b) equals b + c/12 − c²/(720b). -/
theorem truncated_falk_bruch_bound_in_terms_of_b_and_c (aa rr : ℝ) (haa : 0 < aa) (hrr : 0 < rr) :
    aa * (1 + rr / (4 * aa) / 3 - (rr / (4 * aa)) ^ 2 / 45) = aa + rr / 12 - rr ^ 2 / (720 * aa) := by
  field_simp
  ring

/-- For positive η and positive components kᵢ, the bond factors 2(1 − cos(kᵢ + π)), summed over the three lattice directions and multiplied by 2η/3, give 4η(1 + γ). -/
theorem double_commutator_bond_sum_eq_four_eta_one_add_gamma (x lam aa p : ℝ) (hx : 0 < x) (hlam : 0 < lam) (haa : 0 < aa) :
    (2 * (1 - cos (p + π)) + 2 * (1 - cos (x + π)) + 2 * (1 - cos (lam + π))) * 2 * aa / 3 = 4 * aa * (1 + (cos p + cos x + cos lam) / 3) := by
  simp
  ring

/-- For positive θ, τ and γ with γ ≠ 1, the infrared bound B = θτ/(6(1 − γ)) and the double-commutator bound C = 2θ²(1 + γ)/(3θτ) satisfy C/(4B) = (1 − γ²)/τ². -/
theorem bound_ratio_eq_one_sub_gamma_sq_div_tau_sq (th ta gg Bp Cp : ℝ) (hth : 0 < th) (hta : 0 < ta) (hgg : 0 < gg)
    (hne : 6 * (1 - gg) ≠ 0) (hne1 : 4 * Bp ≠ 0) (eBp : Bp = th * ta / (6 * (1 - gg)))
    (eCp : Cp = 2 * th ^ 2 * (1 + gg) / (3 * th * ta)) :
    Cp / (4 * Bp) = (1 - gg ^ 2) / ta ^ 2 := by
  subst eCp eBp
  field_simp
  ring

end AlgebraicStepsInTheFalkBruch
